import Mathlib

/-!
# A five-capacitor model of a comb of metal lines: reciprocity and the balanced value

Parallel flat metal lines, held alternately at +V/2 and −V/2, lie in a uniform dielectric of permittivity ε. One cell of this comb is modelled by a network with two terminals, A (half a line) and B (the mid-gap plane), and two floating nodes, 1 and 2, each with zero net charge. The five bonds have capacitances per length tε (A–1), bε (A–2), ε/b (1–B) and ε (2–B and 1–2). The positive number t represents the line width, with t = 1 for equal lines and spaces; the positive number b sets how the field divides inside the cell. Cnet is the network's capacitance per length between A and B, divided by ε. Charge balance at the floating nodes gives the formula taken here as the premise:

Cnet = (t(b² + 2b + 2) + b² + 2b) / (t(b² + 2b) + b² + 2b + 2).
-/

open Real

namespace AFiveCapacitorModelOfA

/-- For positive t and b, the network capacitance at t times the network capacitance at 1/t, both in units of ε and with the same b, equals 1. -/
theorem network_capacitance_mul_at_reciprocal_t_eq_one (t b Cnet : ℝ) (ht : 0 < t) (hb : 0 < b)
    (eCnet : Cnet = (t * (b ^ 2 + 2 * b + 2) + b ^ 2 + 2 * b) / (t * (b ^ 2 + 2 * b) + b ^ 2 + 2 * b + 2)) :
    Cnet * ((1 / t * (b ^ 2 + 2 * b + 2) + b ^ 2 + 2 * b) / (1 / t * (b ^ 2 + 2 * b) + b ^ 2 + 2 * b + 2)) = 1 := by
  subst eCnet
  field_simp
  ring

/-- At t = 1 the network capacitance in units of ε equals 1 for every positive b. -/
theorem balanced_network_capacitance_eq_one (b : ℝ) (hb : 0 < b) :
    (1 * (b ^ 2 + 2 * b + 2) + b ^ 2 + 2 * b) / (1 * (b ^ 2 + 2 * b) + b ^ 2 + 2 * b + 2) = 1 := by
  field_simp
  ring

end AFiveCapacitorModelOfA
